import Mathlib

/-!
# Algebraic steps toward the harmonic upper bound on an ion's range in a compound

An ion slows continuously to rest in an amorphous compound whose components' positive stopping powers add. Its range is the total path length R = ∫ dE/S, with S the total stopping power. A component range Rᵢ is the path length with component i alone at its partial density. The harmonic bound on R is 1/Σ(1/Rᵢ).

In the first theorem the energy scale is cut into two intervals with constant stopping powers in each; a1, a2 are one component's path lengths in them, and b1, b2 the other's.

In the second, g1, g2, g3 are three components' stopping powers at one energy, gs is their sum, and p1, p2, p3 are weights summing to 1 (in the derivation, the bound divided by each Rᵢ).

In the third, g1, g2, g3 instead denote three component ranges, and hb is their harmonic bound.
-/

open Real

namespace AlgebraicStepsTowardTheHarmonicUpper

/-- For two components and two energy intervals, the harmonic bound minus the compound path lengths a1·b1/(a1 + b1) and a2·b2/(a2 + b2) in the two intervals equals (a1·b2 − a2·b1)² divided by (a1 + b1)(a2 + b2)(a1 + a2 + b1 + b2). -/
theorem two_interval_harmonic_bound_minus_range (a1 a2 b1 b2 : ℝ) (ha1 : 0 < a1) (ha2 : 0 < a2) (hb1 : 0 < b1) (hb2 : 0 < b2) :
    (a1 + a2) * (b1 + b2) / (a1 + a2 + b1 + b2) - a1 * b1 / (a1 + b1) - a2 * b2 / (a2 + b2) = (a1 * b2 - a2 * b1) ^ 2 / ((a1 + b1) * (a2 + b2) * (a1 + a2 + b1 + b2)) := by
  field_simp
  ring

/-- For three components at one energy and weights pᵢ summing to 1, with p1 and p2 positive, the squared differences between weight pᵢ and energy-loss share gᵢ/gs, each divided by the stopping power gᵢ, add up to Σ pᵢ²/gᵢ − 1/gs. -/
theorem weighted_squared_deviations_from_energy_loss_shares (g1 g2 g3 p1 p2 gs p3 : ℝ) (hg1 : 0 < g1) (hg2 : 0 < g2) (hg3 : 0 < g3) (hp1 : 0 < p1)
    (hp2 : 0 < p2) (egs : gs = g1 + g2 + g3) (ep3 : p3 = 1 - p1 - p2) :
    (p1 - g1 / gs) ^ 2 / g1 + (p2 - g2 / gs) ^ 2 / g2 + (p3 - g3 / gs) ^ 2 / g3 = p1 ^ 2 / g1 + p2 ^ 2 / g2 + p3 ^ 2 / g3 - 1 / gs := by
  subst ep3 egs
  field_simp
  ring

/-- The three component ranges gᵢ, each multiplied by the square of its weight hb/gᵢ, add up to the harmonic bound hb. -/
theorem component_ranges_times_squared_weights_sum_to_harmonic_bound (g1 g2 g3 hb : ℝ) (hg1 : 0 < g1) (hg2 : 0 < g2) (hg3 : 0 < g3)
    (ehb : hb = 1 / (1 / g1 + 1 / g2 + 1 / g3)) :
    (hb / g1) ^ 2 * g1 + (hb / g2) ^ 2 * g2 + (hb / g3) ^ 2 * g3 = hb := by
  subst ehb
  field_simp

end AlgebraicStepsTowardTheHarmonicUpper
